import Mathlib

/-!
# Trap-assisted tunnelling: steady-state balance at a trap and the logarithmic slope of a faulty current formula

Electrons leak through an oxide film of thickness dd via uniformly spread, independent traps, each holding at most one electron. The wave amplitude decays with the same constant kk throughout the film. An empty trap captures an electron from the injecting electrode at the rate cc; a filled trap emits it into the far electrode at the rate ee. The bias blocks both reverse steps. In the steady state, the mean occupancy f of a trap obeys cc·(1 − f) = ee·f.

A faulty treatment multiplies the tunnelling factors of the two steps, although it is their waiting times that add. It gives a current density equal to dd·exp(−2·kk·dd) times a prefactor independent of thickness. The quantities cc, ee, kk and dd are all positive.
-/

open Real

namespace TrapAssistedTunnellingSteadyStateBalance

/-- At the occupancy f = cc/(cc + ee), the mean capture rate cc·(1 − f) equals the mean emission rate ee·f = ee·cc/(cc + ee). -/
theorem capture_balances_emission_at_steady_occupancy (cc ee : ℝ) (hcc : 0 < cc) (hee : 0 < ee) :
    cc * (1 - cc / (cc + ee)) = ee * cc / (cc + ee) := by
  field_simp
  ring

/-- At fixed kk, the natural logarithm of dd·exp(−2·kk·dd), the thickness-dependent factor of the faulty current density, has the derivative 1/dd − 2·kk with respect to the thickness dd. -/
theorem logarithmic_thickness_slope_of_faulty_current (kk dd : ℝ) (hkk : 0 < kk) (hdd : 0 < dd) :
    deriv (fun dd ↦ log (dd * exp ((-2) * kk * dd))) dd = 1 / dd - 2 * kk := by
  have hder : HasDerivAt (fun dd ↦ log (dd * exp ((-2) * kk * dd))) _ dd :=
    ((hasDerivAt_id' _).fun_mul ((hasDerivAt_id' _).const_mul ((-2) * kk)).exp).log (by positivity)
  rw [hder.deriv]
  field_simp
  ring

end TrapAssistedTunnellingSteadyStateBalance
